import Mathlib

/-!
# Oxygen breakthrough in a copper bed with irreversible uptake

Argon with trace oxygen (inlet concentration c₀) enters a fresh copper bed (capacity q₀) in plug flow, with constant superficial velocity v and void fraction ε. Uptake is irreversible with rate constant k: ∂q/∂t = kc(q₀−q), where c is the gas-phase O₂ concentration and q the bound O₂ per bed volume. At depth z and time t, put τ = t−εz/v, Z = kq₀z/v, T = kc₀τ, u = c/c₀ and w = q/q₀. The model becomes ∂u/∂Z = −u(1−w), ∂w/∂T = u(1−w). The theorems concern its solution u = e^T/(e^T+e^Z−1), w = (e^T−1)/(e^T+e^Z−1).

In the small-k limit, s stands for k, a = q₀z/v and g = c₀τ. For late times, y = e^(−T). For deep beds, s instead means T−Z, x = e^(−Z) and L = 1/(1+e^(−s)).
-/

open Real

namespace OxygenBreakthroughInACopperBed

/-- For Z > 0 and T > 0, the closed forms for u and w satisfy the gas-phase oxygen balance ∂u/∂Z = −u(1−w). -/
theorem solution_satisfies_oxygen_balance (Z T u w : ℝ) (hZ : 0 < Z) (hT : 0 < T) (hne : exp T + exp Z - 1 ≠ 0)
    (eu : u = exp T / (exp T + exp Z - 1)) (ew : w = (exp T - 1) / (exp T + exp Z - 1)) :
    deriv (fun Z ↦ exp T / (exp T + exp Z - 1)) Z = (-u) * (1 - w) := by
  subst ew eu
  have hder : HasDerivAt (fun Z ↦ exp T / (exp T + exp Z - 1)) _ Z :=
    (hasDerivAt_const _ (exp T)).fun_div (((hasDerivAt_id' _).exp.const_add (exp T)).sub_const 1) hne
  rw [hder.deriv]
  field_simp
  ring

/-- For Z > 0 and T > 0, the closed forms for u and w satisfy the uptake law ∂w/∂T = u(1−w). -/
theorem solution_satisfies_uptake_law (Z T u w : ℝ) (hZ : 0 < Z) (hT : 0 < T) (hne : exp T + exp Z - 1 ≠ 0)
    (eu : u = exp T / (exp T + exp Z - 1)) (ew : w = (exp T - 1) / (exp T + exp Z - 1)) :
    deriv (fun T ↦ (exp T - 1) / (exp T + exp Z - 1)) T = u * (1 - w) := by
  subst ew eu
  have hder : HasDerivAt (fun T ↦ (exp T - 1) / (exp T + exp Z - 1)) _ T :=
    ((hasDerivAt_id' _).exp.sub_const 1).fun_div (((hasDerivAt_id' _).exp.add_const (exp Z)).sub_const 1) hne
  rw [hder.deriv]
  field_simp

/-- For Z > 0 and T > 0, the derivative of ln(e^T+e^Z−1) with respect to T is the relative oxygen concentration u. -/
theorem concentration_is_time_derivative_of_potential (Z T u : ℝ) (hZ : 0 < Z) (hT : 0 < T) (hne : exp T + exp Z - 1 ≠ 0)
    (eu : u = exp T / (exp T + exp Z - 1)) :
    deriv (fun T ↦ log (exp T + exp Z - 1)) T = u := by
  subst eu
  have hder : HasDerivAt (fun T ↦ log (exp T + exp Z - 1)) _ T :=
    (((hasDerivAt_id' _).exp.add_const (exp Z)).sub_const 1).log hne
  rw [hder.deriv]
  ring

/-- At the inlet, Z = 0, the closed form gives u = 1 for T > 0. -/
theorem inlet_concentration_equals_feed (T : ℝ) (hT : 0 < T) (hne : exp T + exp 0 - 1 ≠ 0) :
    exp T / (exp T + exp 0 - 1) = 1 := by
  norm_num

/-- At gas arrival, T = 0, the closed form gives the fractional loading w = 0 at every scaled depth Z > 0. -/
theorem loading_is_zero_at_gas_arrival (Z : ℝ) (hZ : 0 < Z) (hne : exp 0 + exp Z - 1 ≠ 0) :
    (exp 0 - 1) / (exp 0 + exp Z - 1) = 0 := by
  norm_num

/-- For Z > 0, the relative concentration written in terms of y = e^(−T), u = 1/(1+(e^Z−1)y), has derivative −(e^Z−1) with respect to y at y = 0. -/
theorem late_time_first_order_coefficient (Z : ℝ) (hZ : 0 < Z) (hne : 1 + (exp Z - 1) * 0 ≠ 0) :
    deriv (fun y ↦ 1 / (1 + (exp Z - 1) * y)) 0 = -(exp Z - 1) := by
  have hder : HasDerivAt (fun y ↦ 1 / (1 + (exp Z - 1) * y)) _ 0 :=
    (hasDerivAt_const _ 1).fun_div (((hasDerivAt_id' _).const_mul (exp Z - 1)).const_add 1) (by positivity)
  rw [hder.deriv]
  ring

/-- With Z = as and T = gs for positive a and g, the derivative of u with respect to the rate constant s is −a at s = 0. -/
theorem slow_uptake_first_order_coefficient (a g : ℝ) (ha : 0 < a) (hg : 0 < g) (hne : exp (g * 0) + exp (a * 0) - 1 ≠ 0) :
    deriv (fun s ↦ exp (g * s) / (exp (g * s) + exp (a * s) - 1)) 0 = -a := by
  have hder : HasDerivAt (fun s ↦ exp (g * s) / (exp (g * s) + exp (a * s) - 1)) _ 0 :=
    ((hasDerivAt_id' _).const_mul g).exp.fun_div ((((hasDerivAt_id' _).const_mul g).exp.fun_add ((hasDerivAt_id' _).const_mul a).exp).sub_const 1) (by positivity)
  rw [hder.deriv]
  norm_num

/-- At fixed s = T−Z > 0, the relative concentration written in terms of x = e^(−Z), u = 1/(1+e^(−s)(1−x)), has derivative L(1−L) with respect to x at x = 0. -/
theorem deep_bed_front_first_order_coefficient (s L : ℝ) (hs : 0 < s) (hne : 1 + exp (-s) * (1 - 0) ≠ 0) (eL : L = 1 / (1 + exp (-s))) :
    deriv (fun x ↦ 1 / (1 + exp (-s) * (1 - x))) 0 = L * (1 - L) := by
  subst eL
  have hder : HasDerivAt (fun x ↦ 1 / (1 + exp (-s) * (1 - x))) _ 0 :=
    (hasDerivAt_const _ 1).fun_div ((((hasDerivAt_id' _).const_sub 1).const_mul (exp (-s))).const_add 1) (by positivity)
  rw [hder.deriv]
  field_simp
  ring

/-- At fixed Z > 0 and for T > 0, the relative oxygen concentration obeys the logistic equation ∂u/∂T = u(1−u). -/
theorem breakthrough_curve_obeys_logistic_equation (Z T u : ℝ) (hZ : 0 < Z) (hT : 0 < T) (hne : exp T + exp Z - 1 ≠ 0)
    (eu : u = exp T / (exp T + exp Z - 1)) :
    deriv (fun T ↦ exp T / (exp T + exp Z - 1)) T = u * (1 - u) := by
  subst eu
  have hder : HasDerivAt (fun T ↦ exp T / (exp T + exp Z - 1)) _ T :=
    (hasDerivAt_id' _).exp.fun_div (((hasDerivAt_id' _).exp.add_const (exp Z)).sub_const 1) hne
  rw [hder.deriv]
  field_simp

end OxygenBreakthroughInACopperBed
